import Mathlib

/-!
# Hybrid orbitals and the dangling bond of a buckled surface atom

A surface atom forms three equivalent back bonds from orthonormal s–p hybrids pointing at its neighbours; the fourth hybrid is the dangling bond. The neighbours lie at distance rho from the threefold axis, in a plane a depth zz below the atom; cs is the cosine of the angle between back bonds. A hybrid with p-to-s ratio λ² has s character w = 1/(1+λ²). These consequences of orthogonality, for 0 < zz < rho/√2, are taken as given: λ_B² = −1/cs for back bonds; λ_D² = (rho²−2zz²)/(2zz²) and w_D = 2zz²/rho² for the dangling bond. A hybrid's energy is ε_p−w·DD, where DD = ε_p−ε_s is the splitting between p and s energies. For a rest atom on a diamond-lattice (111) surface, dd is the unbuckled bond length and uu the outward displacement with neighbours fixed, so zz = dd/3+uu and rho = √8·dd/3.
-/

open Real

namespace HybridOrbitalsAndTheDanglingBond

/-- If the angle between back bonds has cosine cs = (zz² − rho²/2)/(zz² + rho²), then 1 − cs = 3rho²/(2ℓ²), where ℓ² = rho² + zz² is the squared bond length. -/
theorem one_sub_cos_back_bond_angle (zz rho cs : ℝ) (hzz : 0 < zz) (hrho : 0 < rho)
    (ecs : cs = (zz ^ 2 - rho ^ 2 / 2) / (zz ^ 2 + rho ^ 2)) :
    1 - cs = 3 * rho ^ 2 / (2 * (rho ^ 2 + zz ^ 2)) := by
  subst ecs
  field_simp
  ring

/-- For a bond angle other than 90°, the expressions for the p-to-s ratios λ_B² of a back bond and λ_D² of the dangling bond multiply to (rho² + zz²)/zz², the squared bond length over the squared depth. -/
theorem product_of_back_and_dangling_p_to_s_ratios (zz rho cs : ℝ) (hzz : 0 < zz) (hrho : 0 < rho) (hne : cs ≠ 0)
    (ecs : cs = (zz ^ 2 - rho ^ 2 / 2) / (zz ^ 2 + rho ^ 2)) :
    (-1) / cs * (rho ^ 2 - 2 * zz ^ 2) / (2 * zz ^ 2) = (rho ^ 2 + zz ^ 2) / zz ^ 2 := by
  subst ecs
  grind

/-- With λ_B² = −1/cs, the p character 1 − 1/(1 + λ_B²) of a back bond equals 2(rho² + zz²)/(3rho²). -/
theorem back_bond_p_character (zz rho cs : ℝ) (hzz : 0 < zz) (hrho : 0 < rho) (hne : 1 - 1 / cs ≠ 0) (hne1 : cs ≠ 0)
    (ecs : cs = (zz ^ 2 - rho ^ 2 / 2) / (zz ^ 2 + rho ^ 2)) :
    1 - 1 / (1 - 1 / cs) = 2 * (rho ^ 2 + zz ^ 2) / (3 * rho ^ 2) := by
  subst ecs
  grind

/-- For a rest atom raised by uu > 0, the dangling bond's s character 2zz²/rho² equals (1 + 3uu/dd)²/4. -/
theorem dangling_bond_s_character_of_raised_rest_atom (dd uu : ℝ) (hdd : 0 < dd) (huu : 0 < uu) :
    2 * (dd / 3 + uu) ^ 2 / (√8 * dd / 3) ^ 2 = (1 + 3 * uu / dd) ^ 2 / 4 := by
  field_simp
  rw [Real.sq_sqrt (by positivity)]
  ring

/-- For a rest atom raised by uu > 0, with w_D = (1 + 3uu/dd)²/4, the shift −DD·(w_D − 1/4) of the dangling-bond energy from its unbuckled value equals −(3DD·uu/(2dd))·(1 + 3uu/(2dd)). -/
theorem dangling_bond_energy_shift_of_raised_rest_atom (dd uu DD : ℝ) (hdd : 0 < dd) (huu : 0 < uu) (hDD : 0 < DD) :
    (-DD) * ((1 + 3 * uu / dd) ^ 2 / 4 - 1 / 4) = (-(3 * DD * uu / (2 * dd))) * (1 + 3 * uu / (2 * dd)) := by
  ring

end HybridOrbitalsAndTheDanglingBond
